import Mathlib

/-!
# Current balance in an ideal subthreshold latch

Two cross-coupled inverters form a latch with constant supply voltage V_DD > 0 and a single temperature. All transistors follow the subthreshold law with slope factor 1. Within each inverter, pull-up and pull-down transistor share the same current prefactor I₀. Gates and access transistors carry no current.

The first inverter has input voltage V₁ and output voltage V₂, measured from ground; the second has input V₂ and output V₁. With the thermal voltage v_T = k_BT/q, the symbols are X = exp(V₁/v_T), Y = exp(V₂/v_T) and B = exp(V_DD/v_T).

P1 is the pull-down current minus the pull-up current of the first inverter, multiplied by XY/I₀. P2 is the same quantity for the second inverter, with its own I₀. Each is zero when the currents of its inverter balance.
-/

open Real

namespace CurrentBalanceInAnIdealSubthreshold

/-- The pull-up current minus the pull-down current of the first inverter, in units of I₀, equals the single fraction (Y(B − Y) − X²(Y − 1))/(XY). -/
theorem net_output_current_as_single_fraction (X Y B : ℝ) (hX : 0 < X) (hY : 0 < Y) (hB : 0 < B) :
    B / X * (1 - Y / B) - X * (1 - 1 / Y) = (Y * (B - Y) - X ^ 2 * (Y - 1)) / (X * Y) := by
  field_simp

/-- The sum of the scaled current imbalances P1 and P2 of the two inverters factors into X + Y and XY − B. -/
theorem sum_of_current_imbalances_factors (X Y B P1 P2 : ℝ) (hX : 0 < X) (hY : 0 < Y) (hB : 0 < B)
    (eP1 : P1 = X ^ 2 * (Y - 1) - Y * (B - Y)) (eP2 : P2 = Y ^ 2 * (X - 1) - X * (B - X)) :
    P1 + P2 = (X + Y) * (X * Y - B) := by
  subst eP2 eP1
  ring

/-- The difference P1 − P2 of the scaled current imbalances of the two inverters factors into X − Y and XY − 2(X + Y) + B. -/
theorem difference_of_current_imbalances_factors (X Y B P1 P2 : ℝ) (hX : 0 < X) (hY : 0 < Y) (hB : 0 < B)
    (eP1 : P1 = X ^ 2 * (Y - 1) - Y * (B - Y)) (eP2 : P2 = Y ^ 2 * (X - 1) - X * (B - X)) :
    P1 - P2 = (X - Y) * (X * Y - 2 * (X + Y) + B) := by
  subst eP2 eP1
  ring

end CurrentBalanceInAnIdealSubthreshold
